import Mathlib

/-!
# Antimony profile in an unstirred film on an evaporating silicon melt

Trace antimony evaporates from molten silicon under vacuum at constant temperature, and no atom returns. A steady unstirred film of thickness dd covers the well-mixed bulk. Let y be the antimony atom fraction at depth zz below the receding surface, and xs its surface value. The silicon evaporation flux is J and the antimony flux is aa·J·xs, which defines the constant separation factor aa. The film's Péclet number is PP = J·dd/(c·D), where c is the melt's number density and D the antimony diffusivity.

To first order in the antimony fraction, drift and diffusion supply the evaporating flux: J·y + c·D·dy/dzz = aa·J·xs. Division by J gives y + (dd/PP)·dy/dzz = aa·xs. The bulk fraction is y(dd), and the effective separation factor a_eff is defined by writing the antimony flux as a_eff·J·y(dd). All variables in the theorems are positive.
-/

open Real

namespace AntimonyProfileInAnUnstirredFilm

/-- The antimony profile y(zz) = xs·[aa − (aa − 1)·exp(−PP·zz/dd)] satisfies the steady drift–diffusion balance y + (dd/PP)·dy/dzz = aa·xs at every positive depth zz. -/
theorem film_profile_satisfies_flux_balance (aa PP zz xs dd : ℝ) (haa : 0 < aa) (hPP : 0 < PP) (hzz : 0 < zz) (hxs : 0 < xs)
    (hdd : 0 < dd) :
    xs * (aa - (aa - 1) * exp ((-PP) * zz / dd)) + dd / PP * deriv (fun zz ↦ xs * (aa - (aa - 1) * exp ((-PP) * zz / dd))) zz = aa * xs := by
  have hder : HasDerivAt (fun zz ↦ xs * (aa - (aa - 1) * exp ((-PP) * zz / dd))) _ zz :=
    (((((hasDerivAt_id' _).const_mul (-PP)).div_const dd).exp.const_mul (aa - 1)).const_sub aa).const_mul xs
  rw [hder.deriv]
  field_simp
  ring

/-- At depth zero the antimony profile equals the surface fraction xs. -/
theorem film_profile_at_surface_eq_surface_fraction (aa PP xs dd : ℝ) (haa : 0 < aa) (hPP : 0 < PP) (hxs : 0 < xs) (hdd : 0 < dd) :
    xs * (aa - (aa - 1) * exp ((-PP) * 0 / dd)) = xs := by
  norm_num

/-- The profile's value at depth dd divided by aa·xs, which is 1/a_eff, equals 1 − (1 − 1/aa)·exp(−PP). -/
theorem inverse_effective_separation_factor_eq (aa PP xs dd : ℝ) (haa : 0 < aa) (hPP : 0 < PP) (hxs : 0 < xs) (hdd : 0 < dd) :
    xs * (aa - (aa - 1) * exp ((-PP) * dd / dd)) / (aa * xs) = 1 - (1 - 1 / aa) * exp (-PP) := by
  field_simp

end AntimonyProfileInAnUnstirredFilm
